import Mathlib

/-!
# Oxygen pressure near the hydrogen–oxygen equivalence point: mass action and the equilibrium cubic

An ideal gas at fixed temperature and volume V holds an inert carrier and reacts by H₂O = H₂ + ½ O₂, with dissociation constant Ks. Pressures are in units of the standard pressure p₀. The feed pressures of H₂O, H₂ and O₂ are wf, hf and qf; after advancement t they become wf − t, hf + t and qf + t/2. The Helmholtz energy A obeys dA/dt = p₀V ln[pH₂ √pO₂/(Ks·w)], where w is the water pressure. The oxygen excess es = pO₂ − ½ pH₂ is conserved. At equilibrium, with s = √pO₂ and Bs = Ks·w, mass action gives es = s² − Bs/(2s). At equivalence (es = 0) the oxygen pressure is pst = (Bs/2)^(2/3). The scaled variables are xs = es/pst and yy = s/√pst; aa is the auxiliary variable of the substitution yy = aa + xs/(3·aa).
-/

open Real

namespace OxygenPressureNearTheHydrogenOxygen

/-- For positive Ks, feed pressures and advancement t, with t ≠ wf, the derivative of ln[pH₂ √pO₂/(Ks·w)] with respect to t is 1/pH₂ + 1/(4pO₂) + 1/w, where pH₂ = hf + t, pO₂ = qf + t/2 and w = wf − t. -/
theorem deriv_log_reaction_quotient_wrt_advancement (Ks t wf hf qf : ℝ) (hKs : 0 < Ks) (ht : 0 < t) (hwf : 0 < wf) (hhf : 0 < hf)
    (hqf : 0 < qf) (hne : Ks * (wf - t) ≠ 0) (hne1 : wf - t ≠ 0) :
    deriv (fun t ↦ log ((hf + t) * √(qf + t / 2) / (Ks * (wf - t)))) t = 1 / (hf + t) + 1 / (4 * (qf + t / 2)) + 1 / (wf - t) := by
  have hder : HasDerivAt (fun t ↦ log ((hf + t) * √(qf + t / 2) / (Ks * (wf - t)))) _ t :=
    ((((hasDerivAt_id' _).const_add hf).fun_mul ((((hasDerivAt_id' _).div_const 2).const_add qf).sqrt (by positivity))).fun_div (((hasDerivAt_id' _).const_sub wf).const_mul Ks) hne).log (by positivity)
  rw [hder.deriv]
  field_simp
  rw [Real.sq_sqrt (by positivity)]
  ring

/-- For positive s and Bs, multiplying the oxygen excess balance s² − Bs/(2s) − es by s gives the cubic s³ − es·s − Bs/2. -/
theorem excess_balance_times_s_eq_cubic (s Bs es : ℝ) (hs : 0 < s) (hBs : 0 < Bs) :
    s * (s ^ 2 - Bs / (2 * s) - es) = s ^ 3 - es * s - Bs / 2 := by
  field_simp
  ring

/-- For positive pst and yy, the equilibrium cubic written with s = √pst·yy, es = xs·pst and Bs/2 = (√pst)³ equals (√pst)³ times the scaled cubic yy³ − xs·yy − 1. -/
theorem cubic_scaled_by_equivalence_pressure (pst yy xs : ℝ) (hpst : 0 < pst) (hyy : 0 < yy) :
    (√pst * yy) ^ 3 - xs * pst * (√pst * yy) - (√pst) ^ 3 = (√pst) ^ 3 * (yy ^ 3 - xs * yy - 1) := by
  field_simp
  rw [Real.sq_sqrt (by positivity)]
  ring

/-- For positive aa, the substitution yy = aa + xs/(3·aa) turns the terms yy³ − xs·yy of the scaled cubic into aa³ + xs³/(27·aa³). -/
theorem cardano_substitution_in_scaled_cubic (aa xs : ℝ) (haa : 0 < aa) :
    (aa + xs / (3 * aa)) ^ 3 - xs * (aa + xs / (3 * aa)) = aa ^ 3 + xs ^ 3 / (27 * aa ^ 3) := by
  field_simp
  ring

end OxygenPressureNearTheHydrogenOxygen
